import Mathlib

/-!
# Integral nonlinearity of a resistor-string DAC and the variance of its numerator

A digital-to-analog converter has a string of m resistors in series between ground and a reference voltage. Resistor i has resistance R₀(1 + εᵢ) > 0, where the relative errors εᵢ are independent and identically distributed, with mean zero and standard deviation s. The taps draw no current. Tap k has k resistors below it. S = ε₁ + … + εₖ is the sum of their errors, and T = ε₁ + … + εₘ is the sum over the whole string. One least significant bit (LSB) is the reference voltage divided by m, so the voltage of tap k is m(k + S)/(m + T) in LSB. The integral nonlinearity (INL) is this voltage minus the ideal value k. The theorems treat k and m as positive real numbers.
-/

open Real

namespace IntegralNonlinearityOfAResistorString

/-- For positive k, m, S and T, the INL of tap k in LSB, m(k + S)/(m + T) − k, equals the numerator S − kT/m divided by the factor 1 + T/m common to all taps. -/
theorem inl_eq_detrended_error_sum_div_common_factor (k S T m : ℝ) (hk : 0 < k) (hS : 0 < S) (hT : 0 < T) (hm : 0 < m) :
    m * (k + S) / (m + T) - k = (S - k * T / m) / (1 + T / m) := by
  field_simp
  ring

/-- In the numerator S − kT/m, k errors carry the weight 1 − k/m and the other m − k carry the weight −k/m. The sum of the squared weights, which is the numerator's variance divided by s², equals k(1 − k/m). -/
theorem sum_of_squared_error_weights_in_inl_numerator (k m : ℝ) (hk : 0 < k) (hm : 0 < m) :
    k * (1 - k / m) ^ 2 + (m - k) * k ^ 2 / m ^ 2 = k * (1 - k / m) := by
  field_simp
  ring

end IntegralNonlinearityOfAResistorString
